import Mathlib

/-!
# Half-cell error in a reactive-wall boundary condition

A dilute reactant diffuses steadily, without flow or gas reaction, across a gap of height Hs to a wafer that consumes it with first-order rate constant ks. Ds is the constant diffusion coefficient, cs the concentration at the top of the gap, ys the height above the wafer. The profile is c(ys) = cs(1/ks + ys/Ds)/Ss, with total resistance Ss = 1/ks + Hs/Ds. The true flux is J = cs/Ss, and Das = ks·Hs/Ds is the Damköhler number.

A finite-volume grid has first-cell height ds and half-cell resistance rs = ds/(2Ds). The cell-centre closure takes the first cell's concentration as the surface value. Its flux J* = cs/(Ss−rs), taken as given, has relative error ε = rs/(Ss−rs), called epsN on a uniform grid of Ns cells. With z = rs/Ss, J*/J = 1/(1−z); halving ds halves z.
-/

open Real

namespace HalfCellErrorInAReactive

/-- For the profile c, the diffusive flux Ds·dc/dys toward the wafer equals cs/Ss at every height ys > 0. -/
theorem diffusive_flux_eq_top_concentration_div_resistance (ys ks Ds Hs cs Ss : ℝ) (hys : 0 < ys) (hks : 0 < ks) (hDs : 0 < Ds) (hHs : 0 < Hs)
    (hcs : 0 < cs) (eSs : Ss = 1 / ks + Hs / Ds) :
    Ds * deriv (fun ys ↦ cs * (1 / ks + ys / Ds) / (1 / ks + Hs / Ds)) ys = cs / Ss := by
  subst eSs
  have hder : HasDerivAt (fun ys ↦ cs * (1 / ks + ys / Ds) / (1 / ks + Hs / Ds)) _ ys :=
    ((((hasDerivAt_id' _).div_const Ds).const_add (1 / ks)).const_mul cs).div_const (1 / ks + Hs / Ds)
  rw [hder.deriv]
  field_simp

/-- For the profile c, the diffusive flux at every height ys > 0 equals the rate ks·c(0) at which the wafer consumes the reactant. -/
theorem diffusive_flux_eq_wall_reaction_rate (ys ks Ds Hs cs : ℝ) (hys : 0 < ys) (hks : 0 < ks) (hDs : 0 < Ds) (hHs : 0 < Hs)
    (hcs : 0 < cs) :
    Ds * deriv (fun ys ↦ cs * (1 / ks + ys / Ds) / (1 / ks + Hs / Ds)) ys = ks * (cs * (1 / ks + 0 / Ds) / (1 / ks + Hs / Ds)) := by
  have hder : HasDerivAt (fun ys ↦ cs * (1 / ks + ys / Ds) / (1 / ks + Hs / Ds)) _ ys :=
    ((((hasDerivAt_id' _).div_const Ds).const_add (1 / ks)).const_mul cs).div_const (1 / ks + Hs / Ds)
  rw [hder.deriv]
  field_simp
  ring

/-- At the top of the gap, ys = Hs, the profile takes the value cs. -/
theorem profile_meets_top_boundary_condition (ks Ds Hs cs : ℝ) (hks : 0 < ks) (hDs : 0 < Ds) (hHs : 0 < Hs) (hcs : 0 < cs) :
    cs * (1 / ks + Hs / Ds) / (1 / ks + Hs / Ds) = cs := by
  field_simp

/-- The surface value c(0) of the profile is the top concentration cs divided by one plus the Damköhler number ks·Hs/Ds. -/
theorem surface_concentration_in_terms_of_damkoehler_number (ks Ds Hs cs : ℝ) (hks : 0 < ks) (hDs : 0 < Ds) (hHs : 0 < Hs) (hcs : 0 < cs) :
    cs * (1 / ks + 0 / Ds) / (1 / ks + Hs / Ds) = cs / (1 + ks * Hs / Ds) := by
  field_simp
  ring

/-- At the first cell centre the true profile has the value c(ds/2) = c(0)(1 + ks·rs), so it exceeds the surface value by the fraction ks·rs. -/
theorem first_centre_concentration_exceeds_surface_value (ks Ds Hs ds cs rs : ℝ) (hks : 0 < ks) (hDs : 0 < Ds) (hHs : 0 < Hs) (hds : 0 < ds)
    (hcs : 0 < cs) (ers : rs = ds / (2 * Ds)) :
    cs * (1 / ks + ds / 2 / Ds) / (1 / ks + Hs / Ds) = cs * (1 / ks + 0 / Ds) / (1 / ks + Hs / Ds) * (1 + ks * rs) := by
  subst ers
  field_simp
  ring

/-- The relative flux error rs/(Ss − rs) equals b/(1 + ks·Hs/Ds − b), where b = ks·rs is the half-cell Damköhler number. -/
theorem flux_error_in_terms_of_damkoehler_numbers (ks Ds Hs ds Ss rs : ℝ) (hks : 0 < ks) (hDs : 0 < Ds) (hHs : 0 < Hs) (hds : 0 < ds)
    (hne : Ss - rs ≠ 0) (hne1 : 1 + ks * Hs / Ds - ks * rs ≠ 0) (eSs : Ss = 1 / ks + Hs / Ds)
    (ers : rs = ds / (2 * Ds)) :
    rs / (Ss - rs) = ks * rs / (1 + ks * Hs / Ds - ks * rs) := by
  subst ers eSs
  field_simp

/-- The relative flux error rs/(Ss − rs) equals ds/(2L − ds), where L is the length Hs + Ds/ks. -/
theorem flux_error_in_terms_of_first_cell_height (ks Ds Hs ds Ss rs : ℝ) (hks : 0 < ks) (hDs : 0 < Ds) (hHs : 0 < Hs) (hds : 0 < ds)
    (hne : Ss - rs ≠ 0) (hne1 : 2 * (Hs + Ds / ks) - ds ≠ 0) (eSs : Ss = 1 / ks + Hs / Ds)
    (ers : rs = ds / (2 * Ds)) :
    rs / (Ss - rs) = ds / (2 * (Hs + Ds / ks) - ds) := by
  subst ers eSs
  field_simp
  ring

/-- With first-cell height Hs/Ns and rate constant Das·Ds/Hs, the relative flux error rs/(Ss − rs) equals epsN = Das/[2Ns(1 + Das) − Das]. -/
theorem flux_error_on_uniform_grid (Ds Hs Das Ns epsN : ℝ) (hDs : 0 < Ds) (hHs : 0 < Hs) (hDas : 0 < Das) (hNs : 0 < Ns)
    (hne : 2 * Ns * (1 + Das) - Das ≠ 0)
    (hne1 : 1 / (Das * Ds / Hs) + Hs / Ds - Hs / Ns / (2 * Ds) ≠ 0)
    (eepsN : epsN = Das / (2 * Ns * (1 + Das) - Das)) :
    Hs / Ns / (2 * Ds) / (1 / (Das * Ds / Hs) + Hs / Ds - Hs / Ns / (2 * Ds)) = epsN := by
  subst eepsN
  field_simp

/-- On a uniform grid, the reciprocal of the relative flux error epsN is 2Ns − 1 + 2Ns/Das. -/
theorem reciprocal_flux_error_on_uniform_grid (Das Ns epsN : ℝ) (hDas : 0 < Das) (hNs : 0 < Ns) (hne : 2 * Ns * (1 + Das) - Das ≠ 0)
    (hne1 : epsN ≠ 0) (eepsN : epsN = Das / (2 * Ns * (1 + Das) - Das)) :
    1 / epsN = 2 * Ns - 1 + 2 * Ns / Das := by
  subst eepsN
  field_simp
  ring

/-- The difference J*(ds) − J*(ds/2) between the computed fluxes for first-cell heights ds and ds/2, in units of the true flux, is (z/2)/[(1 − z)(1 − z/2)]. -/
theorem flux_difference_on_first_halving (z : ℝ) (hz : 0 < z) (hne : 1 - z ≠ 0) (hne1 : 1 - z / 2 ≠ 0)
    (hne2 : (1 - z) * (1 - z / 2) ≠ 0) :
    1 / (1 - z) - 1 / (1 - z / 2) = z / 2 / ((1 - z) * (1 - z / 2)) := by
  grind

/-- The difference J*(ds/2) − J*(ds/4) between the computed fluxes for first-cell heights ds/2 and ds/4, in units of the true flux, is (z/4)/[(1 − z/2)(1 − z/4)]. -/
theorem flux_difference_on_second_halving (z : ℝ) (hz : 0 < z) (hne : 1 - z / 2 ≠ 0) (hne1 : 1 - z / 4 ≠ 0)
    (hne2 : (1 - z / 2) * (1 - z / 4) ≠ 0) :
    1 / (1 - z / 2) - 1 / (1 - z / 4) = z / 4 / ((1 - z / 2) * (1 - z / 4)) := by
  grind

/-- The Richardson extrapolation 2J*(ds/2) − J*(ds), in units of the true flux, equals 1 − z²/[(1 − z)(2 − z)]. -/
theorem richardson_extrapolation_remainder (z : ℝ) (hz : 0 < z) (hne : 1 - z / 2 ≠ 0) (hne1 : 1 - z ≠ 0)
    (hne2 : (1 - z) * (2 - z) ≠ 0) :
    2 / (1 - z / 2) - 1 / (1 - z) = 1 - z ^ 2 / ((1 - z) * (2 - z)) := by
  grind

end HalfCellErrorInAReactive
